import Mathlib

/-!
# Wedge test of bonded silicon strips: plane-strain modulus and energy release rate

Two equal bonded silicon strips, each of thickness hb, are held apart by a stationary frictionless blade of thickness d. The crack length a runs from the blade contact to the crack front. The strips, cut along [110] from (001) wafers, are wide, slender, linear elastic beams clamped at the crack front, with no strain along that front and no stress through the thickness.

k11, k12 and k44 are the cubic elastic constants C₁₁, C₁₂ and C₄₄. ex is the strain along the strip; the strain through the thickness is then −k12·ex/k11. Em is the plane-strain modulus E′, and D is one strip's bending stiffness per unit width.

Taken as given from beam theory are the deflection w(x) = d(3ax² − x³)/(4a³) at distance x from the crack front, the force per unit width on each strip P = 3Dd/(2a³), and the energy release rate G = P²a²/D.
-/

open Real

namespace WedgeTestOfBondedSiliconStrips

/-- For a strain ex > 0 along [110], no strain along the crack front and a strain −k12·ex/k11 through the thickness, the elastic energy density of the cubic crystal equals E′·ex²/2, with E′ = (k11 + k12)/2 + k44 − k12²/k11. -/
theorem energy_density_eq_half_plane_strain_modulus_mul_strain_sq (ex k11 k12 k44 : ℝ) (hex : 0 < ex) (hk11 : 0 < k11) (hk12 : 0 < k12) (hk44 : 0 < k44) :
    k11 * (ex ^ 2 / 2 + ((-k12) * ex / k11) ^ 2) / 2 + k12 * (ex ^ 2 / 4 + ex * ((-k12) * ex / k11)) + k44 * ex ^ 2 / 2 = ex ^ 2 * ((k11 + k12) / 2 + k44 - k12 ^ 2 / k11) / 2 := by
  field_simp
  ring

/-- The deflection w(x) = d(3ax² − x³)/(4a³) of one strip equals d/2 at the blade contact x = a. -/
theorem deflection_at_blade_eq_half_blade_thickness (a d : ℝ) (ha : 0 < a) (hd : 0 < d) :
    d * (3 * a * a ^ 2 - a ^ 3) / (4 * a ^ 3) = d / 2 := by
  field_simp
  ring

/-- With the force per unit width P = 3Dd/(2a³) and the bending stiffness D = Em·hb³/12, the expression P²a²/D for the energy release rate equals 3·Em·d²·hb³/(16a⁴). -/
theorem energy_release_rate_from_blade_force (a hb d Em D : ℝ) (ha : 0 < a) (hhb : 0 < hb) (hd : 0 < d) (hEm : 0 < Em)
    (eD : D = Em * hb ^ 3 / 12) :
    (3 * D * d / (2 * a ^ 3)) ^ 2 * a ^ 2 / D = 3 * Em * d ^ 2 * hb ^ 3 / (16 * a ^ 4) := by
  subst eD
  field_simp
  ring

end WedgeTestOfBondedSiliconStrips
